import Mathlib

/-!
# Kirkwood–Buff relations for a binary mixture

A homogeneous, isotropic binary fluid at temperature T has number densities r1, r2 and total density rt. G11, G22, G12 are the Kirkwood–Buff integrals ∫₀^∞(gᵢⱼ−1)4πr²dr of the pair distribution functions gᵢⱼ; the theorems assume these integrals positive. Define Del = G11+G22−2·G12, et = rt+r1·r2·Del and zt = 1+r1·G11+r2·G22+r1·r2·(G11·G22−G12²).

The Kirkwood–Buff expressions for the partial volumes per molecule, u1 and u2, are premises, and zt/et stands for kT times the isothermal compressibility. The volume fractions are r1·u1 and r2·u2, and ut = r1·u1²+r2·u2². Vs is the volume of a sphere, centred on a molecule, beyond which all gᵢⱼ equal 1.

In a model mixture, Na and Nb count molecules of species 1 and 2, and ww = w/kT, where w·Na·Nb/(Na+Nb) is the interaction term of the Gibbs energy.
-/

open Real

namespace KirkwoodBuffRelationsForABinary

/-- For positive densities and integrals and nonzero et, the sum of G11 and G12, weighted by the volume fractions of species 1 and 2, equals zt/et minus the partial volume u1. -/
theorem sum_rule_around_species_one (r1 r2 G11 G22 G12 Del rt et u1 u2 zt : ℝ) (hr1 : 0 < r1) (hr2 : 0 < r2) (hG11 : 0 < G11)
    (hG22 : 0 < G22) (hG12 : 0 < G12) (hne : et ≠ 0) (eDel : Del = G11 + G22 - 2 * G12)
    (ert : rt = r1 + r2) (eet : et = rt + r1 * r2 * Del)
    (eu1 : u1 = (1 + r2 * (G22 - G12)) / et) (eu2 : u2 = (1 + r1 * (G11 - G12)) / et)
    (ezt : zt = 1 + r1 * G11 + r2 * G22 + r1 * r2 * (G11 * G22 - G12 ^ 2)) :
    r1 * u1 * G11 + r2 * u2 * G12 = zt / et - u1 := by
  subst ezt eu2 eu1 eet ert eDel
  ring

/-- For positive densities, G12, G22 and Vs, the local mole fraction of species 1 around a molecule of species 2, formed from the mean neighbour numbers r1·(Vs + G12) and r2·(Vs + G22), minus its bulk value equals x₁x₂(G12 − G22)/(Vs + x₁·G12 + x₂·G22). Here x₁ = r1/rt and x₂ = r2/rt are the bulk mole fractions. -/
theorem local_mole_fraction_shift_around_species_two (r1 r2 G22 G12 Vs rt : ℝ) (hr1 : 0 < r1) (hr2 : 0 < r2) (hG22 : 0 < G22) (hG12 : 0 < G12)
    (hVs : 0 < Vs) (ert : rt = r1 + r2) :
    r1 * (Vs + G12) / (r1 * (Vs + G12) + r2 * (Vs + G22)) - r1 / rt = r1 * r2 / rt ^ 2 * (G12 - G22) / (Vs + (r1 * G12 + r2 * G22) / rt) := by
  subst ert
  field_simp
  ring

/-- For positive Na, Nb and ww, the derivative with respect to Nb, at fixed Na, of the model's Gibbs energy of mixing in units of kT, Na·ln x₁ + Nb·ln x₂ + ww·Na·Nb/(Na + Nb), is ln x₂ + ww·x₁². Here x₁ = Na/(Na + Nb) and x₂ = Nb/(Na + Nb) are the mole fractions. -/
theorem model_mixing_chemical_potential_of_species_two (Na Nb ww : ℝ) (hNa : 0 < Na) (hNb : 0 < Nb) (hww : 0 < ww) :
    deriv (fun Nb ↦ Na * log (Na / (Na + Nb)) + Nb * log (Nb / (Na + Nb)) + ww * Na * Nb / (Na + Nb)) Nb = log (Nb / (Na + Nb)) + ww * (Na / (Na + Nb)) ^ 2 := by
  have hder : HasDerivAt (fun Nb ↦ Na * log (Na / (Na + Nb)) + Nb * log (Nb / (Na + Nb)) + ww * Na * Nb / (Na + Nb)) _ Nb :=
    (((((hasDerivAt_const _ Na).fun_div ((hasDerivAt_id' _).const_add Na) (by positivity)).log (by positivity)).const_mul Na).fun_add ((hasDerivAt_id' _).fun_mul (((hasDerivAt_id' _).fun_div ((hasDerivAt_id' _).const_add Na) (by positivity)).log (by positivity)))).fun_add (((hasDerivAt_id' _).const_mul (ww * Na)).fun_div ((hasDerivAt_id' _).const_add Na) (by positivity))
  rw [hder.deriv]
  field_simp
  ring

end KirkwoodBuffRelationsForABinary
